import Mathlib

/-!
# Dissolved iron in silicon from lifetimes before and after FeB pair dissociation

In boron-doped silicon, light splits FeB pairs into interstitial iron. Each centre has one level, empty or holding one electron. An empty level fills by electron capture (rate a) or hole emission (rate b); a filled level empties by electron emission (rate d) or hole capture (rate g). fs is the stationary filled fraction. xn and xp are the equilibrium electron and hole densities n₀ and p₀, and xd is the excess density Δn of both carriers.

vb and va are the lifetimes τ_b before and τ_a after complete dissociation, at equal Δn with other recombination unchanged. vx is X_i − X_B, where X is one centre's net recombination rate divided by Δn, for interstitial iron (i) or FeB (B). Nf is the dissolved iron density, taken as given by (1/τ_a − 1/τ_b)/(X_i − X_B).
-/

open Real

namespace DissolvedIronInSiliconFromLifetimes

/-- For positive rates, the filled fraction fs = (a + b)/(a + b + d + g) makes the net electron capture equal to the net hole capture. -/
theorem stationary_occupation_balances_electron_and_hole_capture (a b d g fs : ℝ) (ha : 0 < a) (hb : 0 < b) (hd : 0 < d) (hg : 0 < g)
    (efs : fs = (a + b) / (a + b + d + g)) :
    a * (1 - fs) - d * fs = g * fs - b * (1 - fs) := by
  subst efs
  field_simp
  ring

/-- For positive rates and the filled fraction fs = (a + b)/(a + b + d + g), the net electron capture rate of one centre is (ag − bd)/(a + b + d + g). -/
theorem net_electron_capture_rate_at_stationary_occupation (a b d g fs : ℝ) (ha : 0 < a) (hb : 0 < b) (hd : 0 < d) (hg : 0 < g)
    (efs : fs = (a + b) / (a + b + d + g)) :
    a * (1 - fs) - d * fs = (a * g - b * d) / (a + b + d + g) := by
  subst efs
  field_simp
  ring

/-- With the same excess density Δn of electrons and holes, the product of the carrier densities exceeds its equilibrium value n₀p₀ by Δn(n₀ + p₀ + Δn). -/
theorem excess_of_carrier_product_over_equilibrium (xn xp xd : ℝ) (hxn : 0 < xn) (hxp : 0 < xp) (hxd : 0 < xd) :
    (xn + xd) * (xp + xd) - xn * xp = xd * (xn + xp + xd) := by
  ring

/-- For distinct positive lifetimes and X_i − X_B > 0, the relative sensitivity (τ_a/Nf)·∂Nf/∂τ_a of the inferred iron density, at fixed τ_b and X_i − X_B, equals τ_b/(τ_a − τ_b). -/
theorem iron_density_sensitivity_to_lifetime_after_dissociation (va vb vx Nf : ℝ) (hva : 0 < va) (hvb : 0 < vb) (hvx : 0 < vx) (hne : Nf ≠ 0)
    (hne1 : va - vb ≠ 0) (eNf : Nf = (1 / va - 1 / vb) / vx) :
    va * deriv (fun va ↦ (1 / va - 1 / vb) / vx) va / Nf = vb / (va - vb) := by
  subst eNf
  have hder : HasDerivAt (fun va ↦ (1 / va - 1 / vb) / vx) _ va :=
    (((hasDerivAt_const _ 1).fun_div (hasDerivAt_id' _) (by positivity)).sub_const (1 / vb)).div_const vx
  rw [hder.deriv]
  grind

end DissolvedIronInSiliconFromLifetimes
